import Mathlib

/-!
# RC delay and inner-spacer thickness in nanosheet transistors

A nanosheet transistor, modelled as a linear resistor, charges the gate of an identical transistor and a wire. The underlap x is the distance from gate edge to source or drain on each side. The resistance is A + p·x and the load capacitance B + q/x, with A, B, p, q independent of x; tau is their product, the time constant. It is smallest at the optimal underlap, whose square is A·q/(p·B).

In terms of the geometry, p is called rg and q is called cg. There are n sheets of width w and thickness th, with uniform underlap resistivity res. On each side, n parallel-plate spacers of absolute permittivity ep face gate strips of height hh and width w. R1 and C1 are the fixed resistance and capacitance of one sheet, and Cw is the wire capacitance; then A = R1/n and B = n·C1 + Cw.
-/

open Real

namespace RcDelayAndInnerSpacerThickness

/-- The time constant is the sum of two terms independent of the underlap, one term proportional to it and one inversely proportional to it. -/
theorem time_constant_eq_sum_of_four_terms (A B p q x tau : ℝ) (hA : 0 < A) (hB : 0 < B) (hp : 0 < p) (hq : 0 < q) (hx : 0 < x)
    (etau : tau = (A + p * x) * (B + q / x)) :
    tau = A * B + p * q + p * B * x + A * q / x := by
  subst etau
  field_simp
  ring

/-- The product of the underlap resistance coefficient rg and the spacer capacitance coefficient cg equals 4·res·ep·hh/th. This expression contains neither the number of sheets nor their width. -/
theorem underlap_spacer_time_constant_from_geometry (n w th hh res ep cg rg : ℝ) (hn : 0 < n) (hw : 0 < w) (hth : 0 < th) (hhh : 0 < hh)
    (hres : 0 < res) (hep : 0 < ep) (ecg : cg = 2 * n * ep * w * hh)
    (erg : rg = 2 * res / (n * w * th)) :
    rg * cg = 4 * res * ep * hh / th := by
  subst erg ecg
  field_simp
  ring

/-- The square of the optimal underlap is expressed through the fixed resistance and capacitance, the stack geometry, the spacer permittivity and the underlap resistivity. -/
theorem optimal_underlap_sq_from_geometry (A B n w th hh res ep cg rg : ℝ) (hA : 0 < A) (hB : 0 < B) (hn : 0 < n) (hw : 0 < w)
    (hth : 0 < th) (hhh : 0 < hh) (hres : 0 < res) (hep : 0 < ep)
    (ecg : cg = 2 * n * ep * w * hh) (erg : rg = 2 * res / (n * w * th)) :
    A * cg / (rg * B) = A / B * ep * n ^ 2 * w ^ 2 * hh * th / res := by
  subst erg ecg
  field_simp

/-- For n sheets in parallel and a fixed wire capacitance, the square of the optimal underlap equals an expression in which the number of sheets appears only in Cw/n. -/
theorem optimal_underlap_sq_with_wire_capacitance (n w th hh res ep R1 C1 Cw cg rg : ℝ) (hn : 0 < n) (hw : 0 < w) (hth : 0 < th)
    (hhh : 0 < hh) (hres : 0 < res) (hep : 0 < ep) (hR1 : 0 < R1) (hC1 : 0 < C1)
    (hCw : 0 < Cw) (ecg : cg = 2 * n * ep * w * hh) (erg : rg = 2 * res / (n * w * th)) :
    R1 / n * cg / (rg * (n * C1 + Cw)) = R1 * ep * w ^ 2 * hh * th / (res * (C1 + Cw / n)) := by
  subst erg ecg
  field_simp

end RcDelayAndInnerSpacerThickness
